import Mathlib

/-!
# Spin-torque auto-oscillator: power balance and thermal noise

A spin-torque oscillator, here a magnetic vortex core circling in a disc, has dimensionless power p, the squared core displacement divided by the squared disc radius. Its amplitude is damped at the rate G0·(1 + q·p) and driven by the current at the assumed antidamping rate z·G0·(1 − p); power changes at twice these rates. G0 is the damping rate at zero power, q the coefficient of its relative increase with p, and z the current divided by the critical current.

The angular frequency is w + n·p, with w its value at zero power. The potential energy is lam·(w·p + n·p²/2), where lam is half the gyroconstant times the squared disc radius. kT0 is the thermal energy k_B·T, and Pb the unnormalised Boltzmann factor. Db is the strength of the white noise f acting on the complex amplitude, with ⟨f(t)f*(t′)⟩ = 2·Db·δ(t − t′).
-/

open Real

namespace SpinTorqueAutoOscillatorPowerBalance

/-- The damping rate minus the antidamping rate equals G0·((z + q)·p − (z − 1)), which is linear in the power p. -/
theorem net_damping_rate_factored (z q G0 p : ℝ) (hz : 0 < z) (hq : 0 < q) (hG0 : 0 < G0) (hp : 0 < p) :
    G0 * (1 + q * p) - z * G0 * (1 - p) = G0 * ((z + q) * p - (z - 1)) := by
  ring

/-- At the power (z − 1)/(z + q), the damping rate equals the antidamping rate. -/
theorem damping_eq_antidamping_at_stationary_power (z q G0 : ℝ) (hz : 0 < z) (hq : 0 < q) (hG0 : 0 < G0) :
    G0 * (1 + q * ((z - 1) / (z + q))) = z * G0 * (1 - (z - 1) / (z + q)) := by
  field_simp
  ring

/-- The net power loss per unit time, 2·p times the difference of the damping and antidamping rates, has the derivative 2·G0·(z − 1) with respect to p at the stationary power (z − 1)/(z + q). -/
theorem deriv_net_power_loss_at_stationary_power (z q G0 : ℝ) (hz : 0 < z) (hq : 0 < q) (hG0 : 0 < G0) :
    deriv (fun p ↦ 2 * p * (G0 * (1 + q * p) - z * G0 * (1 - p))) ((z - 1) / (z + q)) = 2 * G0 * (z - 1) := by
  have hder : HasDerivAt (fun p ↦ 2 * p * (G0 * (1 + q * p) - z * G0 * (1 - p))) _ ((z - 1) / (z + q)) :=
    ((hasDerivAt_id' _).const_mul 2).fun_mul (((((hasDerivAt_id' _).const_mul q).const_add 1).const_mul G0).fun_sub (((hasDerivAt_id' _).const_sub 1).const_mul (z * G0)))
  rw [hder.deriv]
  field_simp
  ring

/-- At the stationary power (z − 1)/(z + q), the amplitude damping rate is G0·z·(1 + q)/(z + q). -/
theorem damping_rate_at_stationary_power (z q G0 : ℝ) (hz : 0 < z) (hq : 0 < q) (hG0 : 0 < G0) :
    G0 * (1 + q * (z - 1) / (z + q)) = G0 * z * (1 + q) / (z + q) := by
  field_simp
  ring

/-- If the noise strength Db is the damping rate times kT0/(lam·(w + n·p)), then −Db times the derivative of the Boltzmann factor with respect to p, divided by that factor, equals the damping rate. -/
theorem thermal_noise_balances_damping_for_boltzmann_factor (q G0 p n w lam kT0 Db Pb : ℝ) (hq : 0 < q) (hG0 : 0 < G0) (hp : 0 < p) (hn : 0 < n)
    (hw : 0 < w) (hlam : 0 < lam) (hkT0 : 0 < kT0)
    (eDb : Db = G0 * (1 + q * p) * kT0 / (lam * (w + n * p)))
    (ePb : Pb = exp ((-lam) * (w * p + n * p ^ 2 / 2) / kT0)) :
    (-Db) * deriv (fun p ↦ exp ((-lam) * (w * p + n * p ^ 2 / 2) / kT0)) p / Pb = G0 * (1 + q * p) := by
  subst ePb eDb
  have hder : HasDerivAt (fun p ↦ exp ((-lam) * (w * p + n * p ^ 2 / 2) / kT0)) _ p :=
    (((((hasDerivAt_id' _).const_mul w).fun_add ((((hasDerivAt_id' _).fun_pow 2).const_mul n).div_const 2)).const_mul (-lam)).div_const kT0).exp
  rw [hder.deriv]
  field_simp
  ring

/-- For z different from 1, the factor z/(z − 1)², which gives the current dependence of the relative power variance at fixed oscillation frequency, equals 1/(z − 1) + 1/(z − 1)². -/
theorem power_fluctuation_current_factor_split (z : ℝ) (hz : 0 < z) (hne : (z - 1) ^ 2 ≠ 0) (hne1 : z - 1 ≠ 0) :
    z / (z - 1) ^ 2 = 1 / (z - 1) + 1 / (z - 1) ^ 2 := by
  field_simp
  ring

end SpinTorqueAutoOscillatorPowerBalance
